import Mathlib

/-!
# False diffusion of an upwind hydrodynamic scheme: face flux and steady flux through a diode base

Carriers obey the linearised isothermal hydrodynamic equations in one dimension, without field, generation or recombination. With characteristic speed v and flux relaxation time t, the physical diffusivity is v²t. For excess density n and particle flux j, the characteristics f± = (n ± j/v)/2 move right and left. They are discretised by first-order upwind differences, with pointwise friction, on cells of width d; es = d/(2vt) is the mesh parameter. One cell has excess density na and flux ja; its right neighbour has nc and jc.

A base of width L lies between reservoirs with excess densities nb and 0, which fix the incoming characteristics at nb/2 and 0. The steady fluxes are taken as given: Jzero = nb/(2/v+L/(v²t)) in the continuum, Jmesh = nb/(2/v+L/(v²t+vd/2)) through the cell faces, and Jmesh/(1+es) within each cell.
-/

open Real

namespace FalseDiffusionOfAnUpwindHydrodynamic

/-- The upwind flux through a face, v times the difference between f⁺ of the left cell and f⁻ of the right cell, equals the mean of the two cell fluxes minus vd/2 times the discrete density gradient (nc − na)/d. -/
theorem upwind_face_flux_eq_mean_flux_minus_gradient_term (v d na nc ja jc : ℝ) (hv : 0 < v) (hd : 0 < d) :
    v * ((na + ja / v) / 2 - (nc - jc / v) / 2) = (ja + jc) / 2 - v * d / 2 * (nc - na) / d := by
  field_simp
  ring

/-- The given expression for Jmesh satisfies the balance at the last face: the incoming flux v·nb/2, reduced by es·Jmesh/(1 + es) for each of the L/d cells, equals Jmesh. -/
theorem steady_mesh_flux_satisfies_last_face_balance (v t d L nb Jmesh es : ℝ) (hv : 0 < v) (ht : 0 < t) (hd : 0 < d) (hL : 0 < L)
    (hnb : 0 < nb) (eJmesh : Jmesh = nb / (2 / v + L / (v ^ 2 * t + v * d / 2)))
    (ees : es = d / (2 * v * t)) :
    v * nb / 2 - L / d * es * Jmesh / (1 + es) = Jmesh := by
  subst ees eJmesh
  field_simp
  ring

/-- The ratio of the steady face flux Jmesh to the continuum flux Jzero is 1 + es·L/(L + 2vt + d). -/
theorem steady_face_flux_to_continuum_flux_ratio (v t d L nb Jmesh Jzero es : ℝ) (hv : 0 < v) (ht : 0 < t) (hd : 0 < d) (hL : 0 < L)
    (hnb : 0 < nb) (eJmesh : Jmesh = nb / (2 / v + L / (v ^ 2 * t + v * d / 2)))
    (eJzero : Jzero = nb / (2 / v + L / (v ^ 2 * t))) (ees : es = d / (2 * v * t)) :
    Jmesh / Jzero = 1 + es * L / (L + 2 * v * t + d) := by
  subst ees eJzero eJmesh
  field_simp
  ring

/-- The ratio of the steady cell flux Jmesh/(1 + es) to the continuum flux Jzero is 1 − d/(L + 2vt + d). -/
theorem steady_cell_flux_to_continuum_flux_ratio (v t d L nb Jmesh Jzero es : ℝ) (hv : 0 < v) (ht : 0 < t) (hd : 0 < d) (hL : 0 < L)
    (hnb : 0 < nb) (eJmesh : Jmesh = nb / (2 / v + L / (v ^ 2 * t + v * d / 2)))
    (eJzero : Jzero = nb / (2 / v + L / (v ^ 2 * t))) (ees : es = d / (2 * v * t)) :
    Jmesh / ((1 + es) * Jzero) = 1 - d / (L + 2 * v * t + d) := by
  subst ees eJzero eJmesh
  field_simp
  ring

end FalseDiffusionOfAnUpwindHydrodynamic
